import Mathlib

/-!
# Zero-point amplitude of a longitudinal acoustic phonon mode

A homogeneous, isotropic, harmonic elastic solid of mass density rh fills a periodic box of volume V. Its longitudinal speed of sound is cv, so its longitudinal modulus is M = rh·cv². A longitudinal acoustic mode of wavenumber q has the angular frequency ω = cv·q, and hb is the reduced Planck constant ħ. All five quantities are positive.

A mode with zero-point displacement amplitude u has the dilatation amplitude θ = q·u and, in the vacuum, the mean elastic energy M·V·θ²/2. A harmonic oscillator holds half of its zero-point energy as potential energy, so this energy must equal ħω/4. The theorems check the algebra of this normalisation, with the squared displacement amplitude written out as u² = hb/(2·rh·V·cv·q).
-/

open Real

namespace ZeroPointAmplitudeOfALongitudinal

/-- With the squared displacement amplitude u² = ħ/(2·rh·V·ω), the elastic energy M·V·q²·u²/2 of a mode equals ħω/4, half of its zero-point energy. -/
theorem mode_elastic_energy_eq_half_zero_point_energy (q rh cv hb V : ℝ) (hq : 0 < q) (hrh : 0 < rh) (hcv : 0 < cv) (hhb : 0 < hb) (hV : 0 < V) :
    rh * cv ^ 2 * V * q ^ 2 * (hb / (2 * rh * V * cv * q)) / 2 = hb * cv * q / 4 := by
  field_simp
  ring

/-- With the squared displacement amplitude u² = ħ/(2·rh·V·ω), the squared dilatation amplitude q²·u² of a mode equals ħω/(2·rh·cv²·V). -/
theorem squared_dilatation_amplitude_of_mode (q rh cv hb V : ℝ) (hq : 0 < q) (hrh : 0 < rh) (hcv : 0 < cv) (hhb : 0 < hb) (hV : 0 < V) :
    q ^ 2 * hb / (2 * rh * V * cv * q) = hb * cv * q / (2 * rh * cv ^ 2 * V) := by
  field_simp

end ZeroPointAmplitudeOfALongitudinal
